import Mathlib

/-!
# Two-stage Kondo dip in a T-shaped double dot: transmission, impurity moment and inelastic loss

In a T-shaped double quantum dot, dot 1 couples equally to two leads and dot 2 only to dot 1. Well below the second screening temperature T₂, the singlet is taken to be a Fermi liquid with frozen charge and phase-shift slope α per energy.

The even-channel elastic amplitude is S = u + iv, the transmission (1 − Re S)/2, and the inelastic loss P = 1 − |S|².

The symbol g is the g-factor times the Bohr magneton, B the magnetic field, and kt is k_B·T₂. The spin phase shifts, measured from π, are ±2αb with b = g·B/2.

Further, al is α, nu the density of states ν per spin, and X the scattering phase space. A contact interaction U = α/(πν²) gives, at second order, the self-energy Σ with −Im Σ = πU²ν³X, and P = −4πν·Im Σ.
-/

open Real

namespace TwoStageKondoDipInA

/-- The elastic part |1 − S|²/4 and the inelastic part (1 − |S|²)/4 add up to the transmission (1 − Re S)/2. -/
theorem transmission_eq_elastic_plus_inelastic (u v : ℝ) :
    ((1 - u) ^ 2 + v ^ 2) / 4 + (1 - u ^ 2 - v ^ 2) / 4 = (1 - u) / 2 := by
  ring

/-- With slope α = π/(4·kt) and phase shifts δ↑ = −δ↓ = 2α·(g·B/2), the impurity moment g·(δ↑ − δ↓)/(2π) equals g²·B/(4·kt), for positive g, B and kt. -/
theorem impurity_moment_from_phase_shifts (g B kt : ℝ) (hg : 0 < g) (hB : 0 < B) (hkt : 0 < kt) :
    g * (2 * (π / (4 * kt)) * (g * B / 2) + 2 * (π / (4 * kt)) * (g * B / 2)) / (2 * π) = g ^ 2 * B / (4 * kt) := by
  field_simp
  ring

/-- For the contact interaction U = α/(πν²) and positive α, ν and X, the second-order inelastic loss 4πν·πU²ν³X equals 4α²X, independent of the density of states. -/
theorem inelastic_loss_eq_four_alpha_sq_mul_phase_space (al nu X : ℝ) (hal : 0 < al) (hnu : 0 < nu) (hX : 0 < X) :
    4 * π * nu * π * (al / (π * nu ^ 2)) ^ 2 * nu ^ 3 * X = 4 * al ^ 2 * X := by
  field_simp

end TwoStageKondoDipInA
